import Mathlib

/-!
# Repulsion between a valence electron and a contracting spherical shell

In Hartree atomic units, a valence electron has the fixed radial probability density P²(r) = b⁵r⁴e^(−br)/24, with decay constant b > 0. The fraction of it inside radius s > 0 is

Q(s) = 1 − e^(−bs)(1 + bs + (bs)²/2 + (bs)³/6 + (bs)⁴/24).

Its electrostatic repulsion energy, without exchange, with one electron spread over a thin sphere of radius s is

U(s) = [1 − e^(−bs)(1 + 3bs/4 + (bs)²/4 + (bs)³/24)]/s.

The theorems take these closed forms as given. The relativistic contraction of a screening shell is modelled by shrinking the sphere from radius s to s/(1 + y), where y is the contraction parameter. The resulting indirect shift of the valence level, per screening electron, is U(s/(1 + y)) − U(s).
-/

open Real

namespace RepulsionBetweenAValenceElectronAnd

/-- The derivative of the repulsion energy U(s) with respect to the sphere radius s is −Q(s)/s², where Q(s) is the fraction of the valence electron inside the sphere. -/
theorem repulsion_deriv_radius_eq_neg_enclosed_fraction_div_sq (s b : ℝ) (hs : 0 < s) (hb : 0 < b) :
    deriv (fun s ↦ (1 - exp ((-b) * s) * (1 + 3 * b * s / 4 + (b * s) ^ 2 / 4 + (b * s) ^ 3 / 24)) / s) s = (-(1 - exp ((-b) * s) * (1 + b * s + (b * s) ^ 2 / 2 + (b * s) ^ 3 / 6 + (b * s) ^ 4 / 24))) / s ^ 2 := by
  have hder : HasDerivAt (fun s ↦ (1 - exp ((-b) * s) * (1 + 3 * b * s / 4 + (b * s) ^ 2 / 4 + (b * s) ^ 3 / 24)) / s) _ s :=
    ((((hasDerivAt_id' _).const_mul (-b)).exp.fun_mul ((((((hasDerivAt_id' _).const_mul (3 * b)).div_const 4).const_add 1).fun_add ((((hasDerivAt_id' _).const_mul b).fun_pow 2).div_const 4)).fun_add ((((hasDerivAt_id' _).const_mul b).fun_pow 3).div_const 24))).const_sub 1).fun_div (hasDerivAt_id' _) (by positivity)
  rw [hder.deriv]
  ring

/-- The derivative of the repulsion energy U(s/(1 + y)) with respect to the contraction parameter y, at y = 0, is Q(s)/s, the enclosed fraction divided by the uncontracted radius. -/
theorem repulsion_deriv_contraction_at_zero_eq_enclosed_fraction_div_radius (s b : ℝ) (hs : 0 < s) (hb : 0 < b) :
    deriv (fun y ↦ (1 - exp ((-b) * s / (1 + y)) * (1 + 3 * b * s / (1 + y) / 4 + (b * s / (1 + y)) ^ 2 / 4 + (b * s / (1 + y)) ^ 3 / 24)) * (1 + y) / s) 0 = (1 - exp ((-b) * s) * (1 + b * s + (b * s) ^ 2 / 2 + (b * s) ^ 3 / 6 + (b * s) ^ 4 / 24)) / s := by
  have hder : HasDerivAt (fun y ↦ (1 - exp ((-b) * s / (1 + y)) * (1 + 3 * b * s / (1 + y) / 4 + (b * s / (1 + y)) ^ 2 / 4 + (b * s / (1 + y)) ^ 3 / 24)) * (1 + y) / s) _ 0 :=
    (((((hasDerivAt_const _ ((-b) * s)).fun_div ((hasDerivAt_id' _).const_add 1) (by positivity)).exp.fun_mul ((((((hasDerivAt_const _ (3 * b * s)).fun_div ((hasDerivAt_id' _).const_add 1) (by positivity)).div_const 4).const_add 1).fun_add ((((hasDerivAt_const _ (b * s)).fun_div ((hasDerivAt_id' _).const_add 1) (by positivity)).fun_pow 2).div_const 4)).fun_add ((((hasDerivAt_const _ (b * s)).fun_div ((hasDerivAt_id' _).const_add 1) (by positivity)).fun_pow 3).div_const 24))).const_sub 1).fun_mul ((hasDerivAt_id' _).const_add 1)).div_const s
  rw [hder.deriv]
  ring

end RepulsionBetweenAValenceElectronAnd
